import Mathlib

/-!
# Strains in a crystal curved by inclined edge dislocations

A nitride crystal, free of forces and moments, is threaded by edge dislocations that lean away from the growth direction, so that their extra half-planes become narrower as the crystal grows. Their Burgers vectors are distributed isotropically in the growth plane. Strains are small, averaged over many lines and positive in extension.

The coordinates x and y lie in the growth plane, and z is the height along the growth direction from a reference level. The natural in-plane strain, measured from its value at z = 0, is −gz in every in-plane direction. Here g = ½bρ tan A > 0, with Burgers vector length b, ρ lines per unit area of the growth plane, and angle A between the lines and the growth direction.

The displacement considered is u_x = −gxz, u_y = −gyz, u_z = g(x² + y²)/2.
-/

open Real

namespace StrainsInACrystalCurvedBy

/-- The normal strain along x, ∂u_x/∂x, equals −gz. -/
theorem normal_strain_along_x (x z g : ℝ) (hg : 0 < g) :
    deriv (fun x ↦ (-g) * x * z) x = (-g) * z := by
  have hder : HasDerivAt (fun x ↦ (-g) * x * z) _ x :=
    ((hasDerivAt_id' _).const_mul (-g)).mul_const z
  rw [hder.deriv]
  ring

/-- The normal strain along y, ∂u_y/∂y, equals −gz. -/
theorem normal_strain_along_y (y z g : ℝ) (hg : 0 < g) :
    deriv (fun y ↦ (-g) * y * z) y = (-g) * z := by
  have hder : HasDerivAt (fun y ↦ (-g) * y * z) _ y :=
    ((hasDerivAt_id' _).const_mul (-g)).mul_const z
  rw [hder.deriv]
  ring

/-- The shear strain in the xz plane vanishes: ∂u_x/∂z + ∂u_z/∂x = 0. -/
theorem shear_strain_xz_eq_zero (x y z g : ℝ) (hg : 0 < g) :
    deriv (fun z ↦ (-g) * x * z) z + deriv (fun x ↦ g * (x ^ 2 + y ^ 2) / 2) x = 0 := by
  have hder1 : HasDerivAt (fun z ↦ (-g) * x * z) _ z :=
    (hasDerivAt_id' _).const_mul ((-g) * x)
  have hder2 : HasDerivAt (fun x ↦ g * (x ^ 2 + y ^ 2) / 2) _ x :=
    ((((hasDerivAt_id' _).fun_pow 2).add_const (y ^ 2)).const_mul g).div_const 2
  rw [hder1.deriv, hder2.deriv]
  ring

/-- The shear strain in the yz plane vanishes: ∂u_y/∂z + ∂u_z/∂y = 0. -/
theorem shear_strain_yz_eq_zero (x y z g : ℝ) (hg : 0 < g) :
    deriv (fun z ↦ (-g) * y * z) z + deriv (fun y ↦ g * (x ^ 2 + y ^ 2) / 2) y = 0 := by
  have hder1 : HasDerivAt (fun z ↦ (-g) * y * z) _ z :=
    (hasDerivAt_id' _).const_mul ((-g) * y)
  have hder2 : HasDerivAt (fun y ↦ g * (x ^ 2 + y ^ 2) / 2) _ y :=
    ((((hasDerivAt_id' _).fun_pow 2).const_add (x ^ 2)).const_mul g).div_const 2
  rw [hder1.deriv, hder2.deriv]
  ring

end StrainsInACrystalCurvedBy
